import Mathlib

/-!
# Dead-time laws of non-paralysable and paralysable pulse counters

Photons reach a pulse counter as a stationary Poisson process with true rate n, the mean number of arrivals per unit time. The dead time d is the same for every pulse. In a non-paralysable counter only recorded arrivals start a dead time, and lost arrivals do not prolong it; the recorded rate is n/(1 + n·d). In a paralysable counter every arrival, recorded or lost, makes the counter dead for a time d after it; the recorded rate is n·exp(−n·d). These two laws are taken as given. The symbol a denotes a recorded rate of the paralysable counter that is held fixed. Solved for the dead time, the paralysable law then gives log(n/a)/n, where log is the natural logarithm and log(n/a) is the mean number of arrivals in one dead time.
-/

open Real

namespace DeadTimeLawsOfNonParalysable

/-- For a non-paralysable counter with fixed dead time d, the derivative of the recorded rate n/(1 + n·d) with respect to the true rate n is 1/(1 + n·d)². -/
theorem deriv_nonparalysable_recorded_rate (n d : ℝ) (hn : 0 < n) (hd : 0 < d) :
    deriv (fun n ↦ n / (1 + n * d)) n = 1 / (1 + n * d) ^ 2 := by
  have hder : HasDerivAt (fun n ↦ n / (1 + n * d)) _ n :=
    (hasDerivAt_id' _).fun_div (((hasDerivAt_id' _).mul_const d).const_add 1) (by positivity)
  rw [hder.deriv]
  ring

/-- For a paralysable counter with fixed dead time d, the derivative of the recorded rate n·exp(−n·d) with respect to the true rate n is (1 − n·d)·exp(−n·d). -/
theorem deriv_paralysable_recorded_rate (n d : ℝ) (hn : 0 < n) (hd : 0 < d) :
    deriv (fun n ↦ n * exp ((-n) * d)) n = (1 - n * d) * exp ((-n) * d) := by
  have hder : HasDerivAt (fun n ↦ n * exp ((-n) * d)) _ n :=
    (hasDerivAt_id' _).fun_mul ((hasDerivAt_id' _).fun_neg.mul_const d).exp
  rw [hder.deriv]
  ring

/-- For a paralysable counter with fixed recorded rate a, the relative change of the dead time log(n/a)/n per relative change of the true rate n is, to first order, (1 − x)/x with x = log(n/a), provided x is not zero. -/
theorem log_deriv_paralysable_dead_time_at_fixed_recorded_rate (n a : ℝ) (hn : 0 < n) (ha : 0 < a) (hne : log (n / a) / n ≠ 0) (hne1 : log (n / a) ≠ 0) :
    deriv (fun n ↦ log (n / a) / n) n * n / (log (n / a) / n) = (1 - log (n / a)) / log (n / a) := by
  have hder : HasDerivAt (fun n ↦ log (n / a) / n) _ n :=
    (((hasDerivAt_id' _).div_const a).log (by positivity)).fun_div (hasDerivAt_id' _) (by positivity)
  rw [hder.deriv]
  field_simp

end DeadTimeLawsOfNonParalysable
